import Mathlib

/-!
# Attraction and net stiffness in a capacitive switch with a charged film

A metal plate on a linear spring of stiffness kx hangs above a fixed electrode that carries a dielectric film of thickness dx and relative permittivity ex. The vacuum permittivity is ep. Film and gap are treated as one-dimensional columns, without edge fringes. In one column, sg is the fixed charge per area on the film's upper surface, Qx the charge per area on the plate, and yy the width of the empty gap.

For a two-level pattern, a fraction fx of the area carries the positive charge density sg and the rest none. Vx is the plate's potential relative to the electrode, with zero contact potential difference, and mx = sg·dx/(ep·ex).

The plate's displacement towards the film from the relaxed spring position is xx, and xe is its value at force balance. Gx is the empty gap at relaxed spring plus dx/ex.
-/

open Real

namespace AttractionAndNetStiffnessInA

/-- The derivative of the field energy per area of film and gap with respect to the gap width, at fixed charges, is ε₀E²/2, where E = Qx/ep is the field strength in the gap. -/
theorem deriv_field_energy_eq_attraction_per_area (sg dx ex yy ep Qx : ℝ) (hsg : 0 < sg) (hdx : 0 < dx) (hex : 0 < ex) (hyy : 0 < yy)
    (hep : 0 < ep) (hQx : 0 < Qx) :
    deriv (fun yy ↦ (Qx + sg) ^ 2 * dx / (2 * ep * ex) + Qx ^ 2 * yy / (2 * ep)) yy = ep * (Qx / ep) ^ 2 / 2 := by
  have hder : HasDerivAt (fun yy ↦ (Qx + sg) ^ 2 * dx / (2 * ep * ex) + Qx ^ 2 * yy / (2 * ep)) _ yy :=
    (((hasDerivAt_id' _).const_mul (Qx ^ 2)).div_const (2 * ep)).const_add ((Qx + sg) ^ 2 * dx / (2 * ep * ex))
  rw [hder.deriv]
  field_simp

/-- For the two-level charge pattern, the area average of the squared effective voltage, Vx − mx on charged and Vx on uncharged areas, equals the square of its mean plus the variance fx(1 − fx)mx². -/
theorem mean_square_voltage_eq_sq_mean_add_variance (Vx mx fx : ℝ) (hVx : 0 < Vx) (hmx : 0 < mx) (hfx : 0 < fx) :
    fx * (Vx - mx) ^ 2 + (1 - fx) * Vx ^ 2 = (Vx - fx * mx) ^ 2 + fx * (1 - fx) * mx ^ 2 := by
  ring

/-- For an attraction that varies as 1/(Gx − xx)² and equals the spring force at xe, the spring stiffness minus the derivative of the attraction with respect to displacement at xe is kx(Gx − 3xe)/(Gx − xe). -/
theorem net_stiffness_at_balance (kx xe Gx : ℝ) (hkx : 0 < kx) (hxe : 0 < xe) (hGx : 0 < Gx) (hne : (Gx - xe) ^ 2 ≠ 0)
    (hne1 : Gx - xe ≠ 0) :
    kx - deriv (fun xx ↦ kx * xe * (Gx - xe) ^ 2 / (Gx - xx) ^ 2) xe = kx * (Gx - 3 * xe) / (Gx - xe) := by
  have hder : HasDerivAt (fun xx ↦ kx * xe * (Gx - xe) ^ 2 / (Gx - xx) ^ 2) _ xe :=
    (hasDerivAt_const _ (kx * xe * (Gx - xe) ^ 2)).fun_div (((hasDerivAt_id' _).const_sub Gx).fun_pow 2) (by positivity)
  rw [hder.deriv]
  field_simp
  ring

end AttractionAndNetStiffnessInA
